import Mathlib

/-!
# Energy-gap law for a charge-transfer state: derivatives with respect to the reduced gap

A charge-transfer state at zero-phonon energy E above the ground state decays non-radiatively (rate k_nr) or by emission (rate k_r). One vibrational mode of energy ħω, displaced but equal in frequency in both states, starts in its lowest level. Here p = E/ħω is the reduced gap and s the Huang–Rhys factor, with p > s.

For k_nr, Fermi's golden rule with constant electronic coupling and final levels spread uniformly over a width ħω gives k_nr ∝ e^(−s) s^p/p!. Stirling's formula without its remainder extends this to continuous p. Emission is vertical, with photon energy ħω(p − s), and its dipole comes only from first-order mixing of the two states, whose static dipoles differ by a fixed amount; hence k_r ∝ p − s. Only E varies; s, ħω, the coupling and the refractive index are fixed.
-/

open Real

namespace EnergyGapLawForACharge

/-- The exponent of the energy-gap law, −p(ln(p/s) − 1), has the derivative −ln(p/s) with respect to the reduced gap p at fixed s. -/
theorem deriv_gap_law_exponent (p s : ℝ) (hp : 0 < p) (hs : 0 < s) :
    deriv (fun p ↦ (-p) * (log (p / s) - 1)) p = -log (p / s) := by
  have hder : HasDerivAt (fun p ↦ (-p) * (log (p / s) - 1)) _ p :=
    (hasDerivAt_id' _).fun_neg.fun_mul ((((hasDerivAt_id' _).div_const s).log (by positivity)).sub_const 1)
  rw [hder.deriv]
  field_simp
  ring

/-- The p-dependent part of ln(k_nr/k_r), which is −p(ln(p/s) − 1) − ½ ln p − ln(p − s), has the derivative −[ln(p/s) + 1/(2p) + 1/(p − s)] with respect to the reduced gap p at fixed s. -/
theorem deriv_log_rate_ratio (p s : ℝ) (hp : 0 < p) (hs : 0 < s) (hne : p - s ≠ 0) :
    deriv (fun p ↦ (-p) * (log (p / s) - 1) - log p / 2 - log (p - s)) p = -(log (p / s) + 1 / (2 * p) + 1 / (p - s)) := by
  have hder : HasDerivAt (fun p ↦ (-p) * (log (p / s) - 1) - log p / 2 - log (p - s)) _ p :=
    (((hasDerivAt_id' _).fun_neg.fun_mul ((((hasDerivAt_id' _).div_const s).log (by positivity)).sub_const 1)).fun_sub (((hasDerivAt_id' _).log (by positivity)).div_const 2)).fun_sub (((hasDerivAt_id' _).sub_const s).log hne)
  rw [hder.deriv]
  field_simp
  ring

end EnergyGapLawForACharge
